import Mathlib

/-!
# Surface composition and recession speed of a steadily evaporating binary alloy

A solid ideal solution of A and B evaporates from a plane face into vacuum, and no atoms return. The volume per atom, the temperature and the interdiffusion coefficient Q are constant, and the evaporation coefficients do not depend on composition. In the steady state the surface recedes at the constant speed V, and the mole fraction of A at depth z below the moving surface is b + (a − b)·exp(−V·z/Q). Here b is the mole fraction of A in the bulk and a is that at the surface. U and W are the recession speeds of pure A and pure B, each taken with the atomic volume of the alloy. The evaporation rates give the steady surface mole fraction of A as asurf = b/(b + (U/W)·(1 − b)).
-/

open Real

namespace SurfaceCompositionAndRecessionSpeedOf

/-- For the exponential steady profile, diffusion and the recession of the surface together supply A to the surface at the rate V·b, counted as volume per area and time. -/
theorem surface_supply_eq_speed_mul_bulk_fraction (b a V Q : ℝ) (hb : 0 < b) (ha : 0 < a) (hV : 0 < V) (hQ : 0 < Q) :
    Q * deriv (fun z ↦ b + (a - b) * exp ((-V) * z / Q)) 0 + V * (b + (a - b) * exp ((-V) * 0 / Q)) = V * b := by
  have hder : HasDerivAt (fun z ↦ b + (a - b) * exp ((-V) * z / Q)) _ 0 :=
    ((((hasDerivAt_id' _).const_mul (-V)).div_const Q).exp.const_mul (a - b)).const_add b
  rw [hder.deriv]
  field_simp
  ring

/-- The bulk mole fraction of A minus its steady surface mole fraction equals (U/W − 1) times the bulk mole fraction of B times the surface mole fraction of A. -/
theorem bulk_sub_surface_fraction_eq (b U W asurf : ℝ) (hb : 0 < b) (hU : 0 < U) (hW : 0 < W) (hne : b + U / W * (1 - b) ≠ 0)
    (easurf : asurf = b / (b + U / W * (1 - b))) :
    b - asurf = (U / W - 1) * (1 - b) * asurf := by
  subst easurf
  grind

/-- At the steady surface composition, the contributions of A and B to the recession speed add up to the harmonic mean of the two pure speeds, weighted with the bulk mole fractions. -/
theorem recession_speed_eq_weighted_harmonic_mean (b U W asurf : ℝ) (hb : 0 < b) (hU : 0 < U) (hW : 0 < W) (hne : b + U / W * (1 - b) ≠ 0)
    (hne1 : b / U + (1 - b) / W ≠ 0) (easurf : asurf = b / (b + U / W * (1 - b))) :
    U * asurf + W * (1 - asurf) = 1 / (b / U + (1 - b) / W) := by
  subst easurf
  grind

end SurfaceCompositionAndRecessionSpeedOf
